import Mathlib

/-!
# Linear response of a classical system: a driven oscillator and Debye relaxation

A classical system in canonical equilibrium ρ₀ ∝ exp(−βH₀), with β = 1/(k_B T), is coupled to a weak field f through H = H₀ − f(t)A, where t is time. Writing the first-order change of the distribution as βρ₀u, Liouville's equation becomes ∂u/∂t + {u, H₀} = f(t)Ȧ, with the Poisson bracket {·,·} and Ȧ = {A, H₀}. The first theorem takes a harmonic oscillator of unit mass and frequency, with coordinate q, momentum p, H₀ = (p² + q²)/2 and A = q, so Ȧ = p. The field, per unit amplitude, is exp(g·t) with growth rate g.

For t > 0 the response function is −β dC/dt, where C is the equilibrium correlation function. The second theorem concerns Debye relaxation, where C(t)/C(0) = exp(−t/ta) and ta is the relaxation time.
-/

open Real

namespace LinearResponseOfAClassicalSystem

/-- For t > 0 and g > 0, the function u = exp(g·t)(g·p + q)/(g² + 1) satisfies ∂u/∂t + p ∂u/∂q − q ∂u/∂p = exp(g·t)·p, the first-order Liouville equation of the oscillator in an exponentially growing field. -/
theorem oscillator_first_order_liouville_solution (q p t g : ℝ) (ht : 0 < t) (hg : 0 < g) :
    deriv (fun t ↦ exp (g * t) * (g * p + q) / (g ^ 2 + 1)) t + p * deriv (fun q ↦ exp (g * t) * (g * p + q) / (g ^ 2 + 1)) q - q * deriv (fun p ↦ exp (g * t) * (g * p + q) / (g ^ 2 + 1)) p = exp (g * t) * p := by
  have hder1 : HasDerivAt (fun t ↦ exp (g * t) * (g * p + q) / (g ^ 2 + 1)) _ t :=
    (((hasDerivAt_id' _).const_mul g).exp.mul_const (g * p + q)).div_const (g ^ 2 + 1)
  have hder2 : HasDerivAt (fun q ↦ exp (g * t) * (g * p + q) / (g ^ 2 + 1)) _ q :=
    (((hasDerivAt_id' _).const_add (g * p)).const_mul (exp (g * t))).div_const (g ^ 2 + 1)
  have hder3 : HasDerivAt (fun p ↦ exp (g * t) * (g * p + q) / (g ^ 2 + 1)) _ p :=
    ((((hasDerivAt_id' _).const_mul g).add_const q).const_mul (exp (g * t))).div_const (g ^ 2 + 1)
  rw [hder1.deriv, hder2.deriv, hder3.deriv]
  field_simp
  ring

/-- For t > 0 and ta > 0, minus the time derivative of the normalised Debye correlation exp(−t/ta) equals exp(−t/ta)/ta. -/
theorem neg_deriv_debye_correlation (t ta : ℝ) (ht : 0 < t) (hta : 0 < ta) :
    -deriv (fun t ↦ exp ((-t) / ta)) t = exp ((-t) / ta) / ta := by
  have hder : HasDerivAt (fun t ↦ exp ((-t) / ta)) _ t :=
    ((hasDerivAt_id' _).fun_neg.div_const ta).exp
  rw [hder.deriv]
  ring

end LinearResponseOfAClassicalSystem
